import Mathlib

/-!
# Critical elasticity at the Mott endpoint: strain coupled to an electronic mode

A half-filled Hubbard model on a harmonic lattice has bandwidth proportional to exp(h), where h = gs·ε and ε is the compression. Ks is the bare bulk modulus, and w is minus the hopping energy density. The rigid lattice has a Mott endpoint at h = hz, w = ws and temperature T₀. A two-mode model keeps the strain xs = ε−hz/gs and the electronic mode ms = (w−ws)/Ws, where Ws is an energy density. Its electronic free-energy density is −ws·gs·xs + Ws·(ts·ms²/2 + ms⁴/4 − gs·xs·ms), to be minimised over ms, with ts = (T−T₀)/T₀. Adding Ks·ε²/2 − p·ε gives the Gibbs energy density G at pressure p = Ks·hz/gs − gs·ws + dps. For nonuniform strain, Ms is the longitudinal modulus (Ks plus 4/3 of the shear modulus), and ea, eb are values of the order parameter w−ws in two equal volumes.
-/

open Real

namespace CriticalElasticityAtTheMottEndpoint

/-- The elastic energy, the pressure term and the linear electronic term −ws·gs·xs, taken at compression hz/gs + xs and measured from their value at xs = 0, add up to Ks·xs²/2 − dps·xs. -/
theorem gibbs_strain_terms_about_endpoint (gs Ks ws hz xs dps : ℝ) (hgs : 0 < gs) (hKs : 0 < Ks) (hws : 0 < ws) (hhz : 0 < hz) :
    Ks * (hz / gs + xs) ^ 2 / 2 - (Ks * hz / gs - gs * ws + dps) * (hz / gs + xs) - ws * gs * xs - (Ks * (hz / gs) ^ 2 / 2 - (Ks * hz / gs - gs * ws + dps) * hz / gs) = Ks * xs ^ 2 / 2 - dps * xs := by
  ring

/-- At fixed electronic mode ms, the derivative of G with respect to the strain vanishes at xs = (dps + gs·Ws·ms)/Ks. -/
theorem gibbs_energy_stationary_in_strain (gs Ks Ws ts ms dps : ℝ) (hgs : 0 < gs) (hKs : 0 < Ks) (hWs : 0 < Ws) (hts : 0 < ts) :
    deriv (fun xs ↦ Ks * xs ^ 2 / 2 - dps * xs + Ws * (ts * ms ^ 2 / 2 + ms ^ 4 / 4 - gs * xs * ms)) ((dps + gs * Ws * ms) / Ks) = 0 := by
  have hder : HasDerivAt (fun xs ↦ Ks * xs ^ 2 / 2 - dps * xs + Ws * (ts * ms ^ 2 / 2 + ms ^ 4 / 4 - gs * xs * ms)) _ ((dps + gs * Ws * ms) / Ks) :=
    (((((hasDerivAt_id' _).fun_pow 2).const_mul Ks).div_const 2).fun_sub ((hasDerivAt_id' _).const_mul dps)).fun_add (((((hasDerivAt_id' _).const_mul gs).mul_const ms).const_sub (ts * ms ^ 2 / 2 + ms ^ 4 / 4)).const_mul Ws)
  rw [hder.deriv]
  grind

/-- At the strain xs = (dps + gs·Ws·ms)/Ks, the part of G that depends on xs and ms equals Ws times a Landau quartic in ms, minus dps²/(2·Ks). In this quartic ts is replaced by ts − gs²·Ws/Ks, and the field conjugate to ms is gs·dps/Ks. -/
theorem eliminating_strain_shifts_quadratic_coefficient (gs Ks Ws ts ms dps : ℝ) (hgs : 0 < gs) (hKs : 0 < Ks) (hWs : 0 < Ws) (hts : 0 < ts) :
    Ks * ((dps + gs * Ws * ms) / Ks) ^ 2 / 2 - dps * ((dps + gs * Ws * ms) / Ks) + Ws * (ts * ms ^ 2 / 2 + ms ^ 4 / 4 - gs * ((dps + gs * Ws * ms) / Ks) * ms) = Ws * ((ts - gs ^ 2 * Ws / Ks) * ms ^ 2 / 2 + ms ^ 4 / 4 - gs * dps * ms / Ks) - dps ^ 2 / (2 * Ks) := by
  field_simp
  ring

/-- On an isotherm with ts > 0, parametrised by xs = (ts·ms + ms³)/gs and dps = Ks·xs − gs·Ws·ms, the bulk modulus, taken as the ratio of the derivatives of pressure and strain with respect to ms, equals Ks − gs²·Ws/(ts + 3·ms²). -/
theorem bulk_modulus_softening_on_isotherm (gs Ks Ws ts ms : ℝ) (hgs : 0 < gs) (hKs : 0 < Ks) (hWs : 0 < Ws) (hts : 0 < ts)
    (hne : deriv (fun ms ↦ (ts * ms + ms ^ 3) / gs) ms ≠ 0) (hne1 : ts + 3 * ms ^ 2 ≠ 0) :
    deriv (fun ms ↦ Ks * (ts * ms + ms ^ 3) / gs - gs * Ws * ms) ms / deriv (fun ms ↦ (ts * ms + ms ^ 3) / gs) ms = Ks - gs ^ 2 * Ws / (ts + 3 * ms ^ 2) := by
  have hder1 : HasDerivAt (fun ms ↦ Ks * (ts * ms + ms ^ 3) / gs - gs * Ws * ms) _ ms :=
    (((((hasDerivAt_id' _).const_mul ts).fun_add ((hasDerivAt_id' _).fun_pow 3)).const_mul Ks).div_const gs).fun_sub ((hasDerivAt_id' _).const_mul (gs * Ws))
  have hder2 : HasDerivAt (fun ms ↦ (ts * ms + ms ^ 3) / gs) _ ms :=
    (((hasDerivAt_id' _).const_mul ts).fun_add ((hasDerivAt_id' _).fun_pow 3)).div_const gs
  rw [hder1.deriv, hder2.deriv]
  grind

/-- For two equal volumes with order parameters ea and eb and opposite longitudinal strains ±gs·(ea − eb)/(2·Ms), the mean elastic plus coupling energy density equals −gs²/(2·Ms) times the variance of the two order-parameter values. -/
theorem two_region_strain_energy_proportional_to_variance (gs Ms ea eb : ℝ) (hgs : 0 < gs) (hMs : 0 < Ms) :
    Ms * (gs * (ea - eb) / (2 * Ms)) ^ 2 / 2 - gs * (gs * (ea - eb) / (2 * Ms)) * (ea - eb) / 2 = (-gs ^ 2) * ((ea ^ 2 + eb ^ 2) / 2 - ((ea + eb) / 2) ^ 2) / (2 * Ms) := by
  field_simp
  ring

end CriticalElasticityAtTheMottEndpoint
